import Mathlib

/-!
# Standard addition of SPS in a copper bath: errors of the mean reading and the slope

The concentration of the accelerator SPS in a diluted copper bath is determined by standard addition. The stripping charge, after subtraction of the blank, is proportional to the total SPS concentration in the cell, and a straight line is fitted by unweighted least squares to the charge against the added concentration.

eta is the true mean charge and bet the true slope, ee is the error of the measured mean charge and dd the error of the fitted slope, both taken as positive. p1 to p4 are the added SPS concentrations in the cell at four readings, all positive, pm is their mean and Sp the sum of their squared deviations from pm. uu is the original SPS concentration in the cell plus pm, which equals eta/bet.
-/

open Real

namespace StandardAdditionOfSpsInA

/-- The measured mean charge divided by the fitted slope differs from the true ratio eta/bet by exactly (ee − (eta/bet)·dd)/(bet + dd). -/
theorem error_of_mean_charge_over_slope (eta ee bet dd : ℝ) (heta : 0 < eta) (hee : 0 < ee) (hbet : 0 < bet) (hdd : 0 < dd) :
    (eta + ee) / (bet + dd) - eta / bet = (ee - eta * dd / bet) / (bet + dd) := by
  field_simp
  ring

/-- The weights 1/4 − uu·(pᵢ − pm)/Sp, with which the errors of the four single readings enter ee − uu·dd, have squares that add up to 1/4 + uu²/Sp. -/
theorem sum_of_squared_reading_weights (p1 p2 p3 p4 uu pm Sp : ℝ) (hp1 : 0 < p1) (hp2 : 0 < p2) (hp3 : 0 < p3) (hp4 : 0 < p4)
    (huu : 0 < uu) (hne : Sp ≠ 0) (epm : pm = (p1 + p2 + p3 + p4) / 4)
    (eSp : Sp = (p1 - pm) ^ 2 + (p2 - pm) ^ 2 + (p3 - pm) ^ 2 + (p4 - pm) ^ 2) :
    (1 / 4 - uu * (p1 - pm) / Sp) ^ 2 + (1 / 4 - uu * (p2 - pm) / Sp) ^ 2 + (1 / 4 - uu * (p3 - pm) / Sp) ^ 2 + (1 / 4 - uu * (p4 - pm) / Sp) ^ 2 = 1 / 4 + uu ^ 2 / Sp := by
  subst eSp epm
  grind

end StandardAdditionOfSpsInA
